import Mathlib

/-!
# Current of a p-channel pull-up transistor with its gate at ground

A p-channel transistor pulls up a circuit node. Its source is at the supply voltage D, its gate at ground and its drain at the node voltage v, both voltages being measured from ground. The threshold voltage has magnitude th, the same all along the channel, and the current is pure drift. The gain factor k is the hole mobility times the gate capacitance per area times the channel width, divided by the channel length. For th ≤ v ≤ D, the current from the supply into the node is then k·((D − th)·(D − v) − (D − v)²/2). This square-law expression is the starting point here.
-/

open Real

namespace CurrentOfAPChannelPull

/-- The derivative of the pull-up current with respect to the node voltage is minus the gain factor times the difference between the node voltage and the threshold magnitude. -/
theorem deriv_pull_up_current_wrt_node_voltage (k D th v : ℝ) (hk : 0 < k) (hD : 0 < D) (hth : 0 < th) (hv : 0 < v) :
    deriv (fun v ↦ k * ((D - th) * (D - v) - (D - v) ^ 2 / 2)) v = (-k) * (v - th) := by
  have hder : HasDerivAt (fun v ↦ k * ((D - th) * (D - v) - (D - v) ^ 2 / 2)) _ v :=
    ((((hasDerivAt_id' _).const_sub D).const_mul (D - th)).fun_sub ((((hasDerivAt_id' _).const_sub D).fun_pow 2).div_const 2)).const_mul k
  rw [hder.deriv]
  ring

/-- The pull-up current equals half the gain factor times a difference of two squares: that of the supply voltage minus the threshold magnitude, less that of the node voltage minus the threshold magnitude. -/
theorem pull_up_current_eq_difference_of_squares (k D th v : ℝ) (hk : 0 < k) (hD : 0 < D) (hth : 0 < th) (hv : 0 < v) :
    k * ((D - th) * (D - v) - (D - v) ^ 2 / 2) = k / 2 * ((D - th) ^ 2 - (v - th) ^ 2) := by
  ring

/-- At a fixed node voltage, the derivative of the pull-up current with respect to the threshold magnitude is minus the gain factor times the voltage drop from the supply to the node. -/
theorem deriv_pull_up_current_wrt_threshold (k D th v : ℝ) (hk : 0 < k) (hD : 0 < D) (hth : 0 < th) (hv : 0 < v) :
    deriv (fun th ↦ k * ((D - th) * (D - v) - (D - v) ^ 2 / 2)) th = (-k) * (D - v) := by
  have hder : HasDerivAt (fun th ↦ k * ((D - th) * (D - v) - (D - v) ^ 2 / 2)) _ th :=
    ((((hasDerivAt_id' _).const_sub D).mul_const (D - v)).sub_const ((D - v) ^ 2 / 2)).const_mul k
  rw [hder.deriv]
  ring

end CurrentOfAPChannelPull
